import Mathlib

/-!
# Photon transfer curvature from charge repulsion between pixels

A square pixel array, initially empty, is illuminated uniformly. Each stored electron lowers its own pixel's collection rate by the fraction a and raises that of each of its four nearest neighbours by a/4. N is the mean number of electrons per pixel. Vpin = (1 − exp(−2aN))/(2a) is the variance of a pixel's electron number when its neighbours are held at the mean.

For the array with all pixels fluctuating, kap is the camera gain in digital numbers (DN) per electron. n1 and n2 are the mean electron numbers per pixel at two light levels, so the offset-corrected mean signals are kap·n1 and kap·n2. Q1 and Q2 are the ratios of shot variance (DN², read noise subtracted) to mean signal (DN) at these levels. They are taken as given by the truncated expansion kap·(1 − a·n + (5/6)a²n²), with n = n1 or n2.
-/

open Real

namespace PhotonTransferCurvatureFromChargeRepulsion

/-- The variance Vpin = (1 − exp(−2aN))/(2a) of a pixel whose neighbours are held at the mean satisfies dVpin/dN = 1 − 2a·Vpin. -/
theorem pinned_neighbour_variance_satisfies_feedback_equation (a N Vpin : ℝ) (ha : 0 < a) (hN : 0 < N)
    (eVpin : Vpin = (1 - exp ((-2) * a * N)) / (2 * a)) :
    deriv (fun N ↦ (1 - exp ((-2) * a * N)) / (2 * a)) N = 1 - 2 * a * Vpin := by
  subst eVpin
  have hder : HasDerivAt (fun N ↦ (1 - exp ((-2) * a * N)) / (2 * a)) _ N :=
    (((hasDerivAt_id' _).const_mul ((-2) * a)).exp.const_sub 1).div_const (2 * a)
  rw [hder.deriv]
  field_simp
  ring

/-- With the variance-to-mean ratio truncated after second order, the feedback estimate from two distinct light levels, which is minus the slope of the line through (kap·n1, Q1) and (kap·n2, Q2), equals a·(1 − (5/6)a(n1 + n2)). -/
theorem two_level_feedback_estimate_bias (a kap n1 n2 Q1 Q2 : ℝ) (ha : 0 < a) (hkap : 0 < kap) (hn1 : 0 < n1) (hn2 : 0 < n2)
    (hne : kap * n2 - kap * n1 ≠ 0) (eQ1 : Q1 = kap * (1 - a * n1 + 5 * a ^ 2 * n1 ^ 2 / 6))
    (eQ2 : Q2 = kap * (1 - a * n2 + 5 * a ^ 2 * n2 ^ 2 / 6)) :
    (Q1 - Q2) / (kap * n2 - kap * n1) = a * (1 - 5 * a * (n1 + n2) / 6) := by
  subst eQ2 eQ1
  grind

/-- With the variance-to-mean ratio truncated after second order, the gain estimate from two distinct light levels, which is the zero-signal intercept of the line through (kap·n1, Q1) and (kap·n2, Q2), equals kap·(1 − (5/6)a²·n1·n2). -/
theorem two_level_gain_estimate_bias (a kap n1 n2 Q1 Q2 : ℝ) (ha : 0 < a) (hkap : 0 < kap) (hn1 : 0 < n1) (hn2 : 0 < n2)
    (hne : kap * n2 - kap * n1 ≠ 0) (eQ1 : Q1 = kap * (1 - a * n1 + 5 * a ^ 2 * n1 ^ 2 / 6))
    (eQ2 : Q2 = kap * (1 - a * n2 + 5 * a ^ 2 * n2 ^ 2 / 6)) :
    (Q1 * kap * n2 - Q2 * kap * n1) / (kap * n2 - kap * n1) = kap * (1 - 5 * a ^ 2 * n1 * n2 / 6) := by
  subst eQ2 eQ1
  grind

end PhotonTransferCurvatureFromChargeRepulsion
